import Mathlib

/-!
# Relaxation and Number Noise of Quasiparticles in a Superconducting Film

A uniform superconducting film of volume V holds quasiparticles whose steady thermal mean number is N. Thermal phonons break pairs at a constant rate, each event adding two quasiparticles. Recombination removes quasiparticles in pairs; with x quasiparticles present, their number falls by this process at the rate Rr·x²/V, where Rr is the recombination coefficient. Phonons released by recombination leave the film without breaking further pairs. Balance at x = N gives the net rate of change Rr·(N² − x²)/V and, for generation and recombination alike, Rr·N²/(2V) events per unit time. For the noise, the two kinds of event are treated as independent Poisson streams of steps +2 and −2. A stream with step size s and event rate r has the one-sided spectral density 2s²r.
-/

open Real

namespace RelaxationAndNumberNoiseOfQuasiparticles

/-- The negative derivative of the net rate of change of the quasiparticle number with respect to that number, taken at the thermal mean N, is 2·Rr·N/V. -/
theorem relaxation_rate_at_thermal_mean (N Rr V : ℝ) (hN : 0 < N) (hRr : 0 < Rr) (hV : 0 < V) :
    -deriv (fun x ↦ Rr * (N ^ 2 - x ^ 2) / V) N = 2 * Rr * N / V := by
  have hder : HasDerivAt (fun x ↦ Rr * (N ^ 2 - x ^ 2) / V) _ N :=
    ((((hasDerivAt_id' _).fun_pow 2).const_sub (N ^ 2)).const_mul Rr).div_const V
  rw [hder.deriv]
  ring

/-- The summed spectral density of the generation and recombination streams equals 4N divided by the small-signal lifetime V/(2·Rr·N). -/
theorem source_noise_density_eq_four_mean_div_lifetime (N Rr V : ℝ) (hN : 0 < N) (hRr : 0 < Rr) (hV : 0 < V) :
    2 * 2 ^ 2 * (Rr * N ^ 2 / (2 * V) + Rr * N ^ 2 / (2 * V)) = 4 * N / (V / (2 * Rr * N)) := by
  field_simp
  ring

end RelaxationAndNumberNoiseOfQuasiparticles
